import Mathlib

/-!
# Minimum-energy spacing of parallel film cracks in the shear-lag model

An elastic film in plane stress under equibiaxial tension ss, bonded through linear shear springs to a rigid substrate, forms parallel cracks. Ys is its Young's modulus, nus its Poisson's ratio; Eprime and Es both denote its plane-strain modulus. Cracking adds strain (e1, strain) across the cracks, none along them; sxx, syy are the resulting stresses across and along them. Ls is the shear-lag length, xi the crack spacing divided by 2·Ls, x the position from a segment's centre. The displacement is taken as u(x) = −(ss·Ls/Es)·sinh(x/Ls)/cosh(xi). Per cut area, in units of ss²·Ls/Es, gs is the fracture energy and js the energy a central crack releases. ws is the array's elastic plus fracture energy per film area, measured from the uncracked film, in units of ss²·(film thickness)/(2·Es); it is stationary where gs equals fs = tanh(xi) − xi/cosh²(xi).
-/

open Real

namespace MinimumEnergySpacingOfParallelFilm

/-- The stresses sxx = ss + Eprime·e1 and syy = ss + nus·Eprime·e1 satisfy Hooke's law across the cracks: their changes from ss give back the added strain e1. -/
theorem stresses_satisfy_hooke_law_across_cracks (Ys ss nus e1 Eprime sxx syy : ℝ) (hYs : 0 < Ys) (hss : 0 < ss) (hnus : 0 < nus)
    (hne : 1 - nus ^ 2 ≠ 0) (eEprime : Eprime = Ys / (1 - nus ^ 2))
    (esxx : sxx = ss + Eprime * e1) (esyy : syy = ss + nus * Eprime * e1) :
    (sxx - ss - nus * (syy - ss)) / Ys = e1 := by
  subst esyy esxx eEprime
  field_simp
  ring

/-- The plane-stress elastic energy density at the stresses sxx and syy exceeds that of the initial equibiaxial state by ss·e1 + Eprime·e1²/2, a change that may have either sign. -/
theorem film_energy_density_change (Ys ss nus e1 Eprime sxx syy : ℝ) (hYs : 0 < Ys) (hss : 0 < ss) (hnus : 0 < nus)
    (hne : 1 - nus ^ 2 ≠ 0) (eEprime : Eprime = Ys / (1 - nus ^ 2))
    (esxx : sxx = ss + Eprime * e1) (esyy : syy = ss + nus * Eprime * e1) :
    (sxx ^ 2 + syy ^ 2 - 2 * nus * sxx * syy) / (2 * Ys) - (1 - nus) * ss ^ 2 / Ys = ss * e1 + Eprime * e1 ^ 2 / 2 := by
  subst esyy esxx eEprime
  field_simp
  ring

/-- The change of energy density ss·e1 + Eprime·e1²/2 equals (sxx² − ss²)/(2·Eprime). -/
theorem energy_density_change_from_stress_across_cracks (Ys ss nus e1 Eprime sxx : ℝ) (hYs : 0 < Ys) (hss : 0 < ss) (hnus : 0 < nus)
    (hne : 1 - nus ^ 2 ≠ 0) (hne1 : 2 * Eprime ≠ 0) (eEprime : Eprime = Ys / (1 - nus ^ 2))
    (esxx : sxx = ss + Eprime * e1) :
    (sxx ^ 2 - ss ^ 2) / (2 * Eprime) = ss * e1 + Eprime * e1 ^ 2 / 2 := by
  subst esxx eEprime
  field_simp
  ring

/-- At the crack face x = Ls·xi, the stress change Es·du/dx equals −ss and so cancels the initial tension. -/
theorem right_crack_face_is_traction_free (xi Ls Es ss : ℝ) (hxi : 0 < xi) (hLs : 0 < Ls) (hEs : 0 < Es) (hss : 0 < ss) :
    Es * deriv (fun x ↦ (-ss) * Ls / Es * sinh (x / Ls) / cosh xi) (Ls * xi) = -ss := by
  have hder : HasDerivAt (fun x ↦ (-ss) * Ls / Es * sinh (x / Ls) / cosh xi) _ (Ls * xi) :=
    (((hasDerivAt_id' _).div_const Ls).sinh.const_mul ((-ss) * Ls / Es)).div_const (cosh xi)
  rw [hder.deriv]
  field_simp

/-- At the crack face x = −Ls·xi, the stress change Es·du/dx equals −ss and so cancels the initial tension. -/
theorem left_crack_face_is_traction_free (xi Ls Es ss : ℝ) (hxi : 0 < xi) (hLs : 0 < Ls) (hEs : 0 < Es) (hss : 0 < ss) :
    Es * deriv (fun x ↦ (-ss) * Ls / Es * sinh (x / Ls) / cosh xi) ((-Ls) * xi) = -ss := by
  have hder : HasDerivAt (fun x ↦ (-ss) * Ls / Es * sinh (x / Ls) / cosh xi) _ ((-Ls) * xi) :=
    (((hasDerivAt_id' _).div_const Ls).sinh.const_mul ((-ss) * Ls / Es)).div_const (cosh xi)
  rw [hder.deriv]
  simp only [Real.sinh_eq, Real.cosh_eq, Real.tanh_eq_sinh_div_cosh]
  field_simp
  ring

/-- For x > 0, the stress across the cracks, ss + Es·du/dx, equals ss·(1 − cosh(x/Ls)/cosh(xi)). -/
theorem stress_profile_in_segment (x xi Ls Es ss strain : ℝ) (hx : 0 < x) (hxi : 0 < xi) (hLs : 0 < Ls) (hEs : 0 < Es)
    (hss : 0 < ss)
    (estrain : strain = deriv (fun x ↦ (-ss) * Ls / Es * sinh (x / Ls) / cosh xi) x) :
    ss + Es * strain = ss * (1 - cosh (x / Ls) / cosh xi) := by
  subst estrain
  have hder : HasDerivAt (fun x ↦ (-ss) * Ls / Es * sinh (x / Ls) / cosh xi) _ x :=
    (((hasDerivAt_id' _).div_const Ls).sinh.const_mul ((-ss) * Ls / Es)).div_const (cosh xi)
  rw [hder.deriv]
  field_simp
  ring

/-- The difference of the edge displacements, u(−Ls·xi) − u(Ls·xi), which is the opening of a crack between equal segments, equals 2·(ss·Ls/Es)·tanh(xi). -/
theorem crack_opening_between_equal_segments (xi Ls Es ss : ℝ) (hxi : 0 < xi) (hLs : 0 < Ls) (hEs : 0 < Es) (hss : 0 < ss) :
    (-ss) * Ls / Es * sinh ((-Ls) * xi / Ls) / cosh xi - (-ss) * Ls / Es * sinh (Ls * xi / Ls) / cosh xi = 2 * ss * Ls / Es * tanh xi := by
  simp only [Real.sinh_eq, Real.cosh_eq, Real.tanh_eq_sinh_div_cosh]
  field_simp
  ring

/-- With the reduced fracture energy set equal to fs, the reduced energy of the array, (fs − tanh(xi))/xi, equals −1/cosh²(xi). -/
theorem reduced_energy_at_stationary_spacing (xi fs : ℝ) (hxi : 0 < xi) (efs : fs = tanh xi - xi / (cosh xi) ^ 2) :
    (fs - tanh xi) / xi = (-1) / (cosh xi) ^ 2 := by
  subst efs
  field_simp
  ring

/-- Halving the crack spacing changes the reduced energy ws = (gs − tanh(xi))/xi by (gs − js)/xi, where js = 2·tanh(xi/2) − tanh(xi). -/
theorem reduced_energy_change_on_halving_spacing (xi gs js ws : ℝ) (hxi : 0 < xi) (hgs : 0 < gs) (ejs : js = 2 * tanh (xi / 2) - tanh xi)
    (ews : ws = (gs - tanh xi) / xi) :
    (gs - tanh (xi / 2)) / (xi / 2) - ws = (gs - js) / xi := by
  subst ews ejs
  ring

end MinimumEnergySpacingOfParallelFilm
